import Mathlib

/-!
# Band-edge radial functions in a model of one d level and one radial channel

An atom in a solid is replaced by a sphere of radius SS that holds the volume per atom. A localized d level is coupled to the free l = 2 radial wave at the core radius aa, which lies inside the sphere. In the static limit, where the energy term of the radial equation is dropped, the radial function is φ(r) = A·r² for r < aa and φ(r) = 1/r³ + bet·r²/SS⁵ for r > aa. Here r is the distance from the centre, A is the inner amplitude, and bet is the dimensionless coefficient of r²/SS⁵. The reduced radial function u = r·φ is required to be continuous at aa. The band edges are defined by the Wigner–Seitz conditions: dφ/dr = 0 at r = SS for the bottom, and φ(SS) = 0 for the top.
-/

open Real

namespace BandEdgeRadialFunctionsInA

/-- For positive aa, SS and bet, the outer value of u = r·φ at the core radius equals the inner value A·aa³ with amplitude A = 1/aa⁵ + bet/SS⁵. -/
theorem reduced_radial_function_continuous_at_core_radius (aa SS bet : ℝ) (haa : 0 < aa) (hSS : 0 < SS) (hbet : 0 < bet) :
    aa * (1 / aa ^ 3 + bet * aa ^ 2 / SS ^ 5) = (1 / aa ^ 5 + bet / SS ^ 5) * aa ^ 3 := by
  field_simp

/-- With bet = −1, the outer radial function vanishes at the positive sphere radius SS, which is the Wigner–Seitz condition for the top of the band. -/
theorem outer_radial_function_vanishes_at_sphere_radius_for_band_top (SS : ℝ) (hSS : 0 < SS) :
    1 / SS ^ 3 + (-1) * SS ^ 2 / SS ^ 5 = 0 := by
  field_simp
  ring

end BandEdgeRadialFunctionsInA
